import Mathlib

/-!
# Volume, pressure and other derivatives of the Massieu, Planck and grand Massieu functions of an ideal gas

A dilute, non-relativistic monatomic ideal gas in equilibrium has internal energy U, volume V, N atoms, temperature T and pressure P. Its entropy S is given by the Sackur–Tetrode law. The closed forms of S, the Massieu function S − U/T, the Planck function S − U/T − PV/T and the grand Massieu function PV/T are taken as given and differentiated.

k is the Boltzmann constant, hp the Planck constant, ms the mass of one atom and gs its number of internal states of equal energy. The energy zero is an atom at rest in one of these states. With μ the chemical potential per atom, x is 1/T, y is P/T and z is μ/T. lam is the thermal wavelength, and Nz is the number of atoms expressed through x, V and z.
-/

open Real

namespace VolumePressureAndOtherDerivativesOf

/-- At fixed internal energy and number of atoms, the derivative of the Sackur–Tetrode entropy with respect to volume is N k / V. -/
theorem entropy_deriv_volume (U V N k ms gs hp : ℝ) (hU : 0 < U) (hV : 0 < V) (hN : 0 < N) (hk : 0 < k) (hms : 0 < ms)
    (hgs : 0 < gs) (hhp : 0 < hp) :
    deriv (fun V ↦ N * k * (log (gs * V / N * (√(4 * π * ms * U / (3 * N * hp ^ 2))) ^ 3) + 5 / 2)) V = N * k / V := by
  have hder : HasDerivAt (fun V ↦ N * k * (log (gs * V / N * (√(4 * π * ms * U / (3 * N * hp ^ 2))) ^ 3) + 5 / 2)) _ V :=
    ((((((hasDerivAt_id' _).const_mul gs).div_const N).mul_const ((√(4 * π * ms * U / (3 * N * hp ^ 2))) ^ 3)).log (by positivity)).add_const (5 / 2)).const_mul (N * k)
  rw [hder.deriv]
  field_simp

/-- At fixed temperature and number of atoms, the derivative of the ideal-gas Massieu function with respect to volume is N k / V. -/
theorem massieu_deriv_volume (V N k ms gs hp x : ℝ) (hV : 0 < V) (hN : 0 < N) (hk : 0 < k) (hms : 0 < ms)
    (hgs : 0 < gs) (hhp : 0 < hp) (hx : 0 < x) :
    deriv (fun V ↦ N * k * (log (gs * V / (N * (hp * √(x / (2 * π * ms * k))) ^ 3)) + 1)) V = N * k / V := by
  have hder : HasDerivAt (fun V ↦ N * k * (log (gs * V / (N * (hp * √(x / (2 * π * ms * k))) ^ 3)) + 1)) _ V :=
    (((((hasDerivAt_id' _).const_mul gs).div_const (N * (hp * √(x / (2 * π * ms * k))) ^ 3)).log (by positivity)).add_const 1).const_mul (N * k)
  rw [hder.deriv]
  field_simp

/-- At fixed 1/T and number of atoms, the derivative of the ideal-gas Planck function with respect to y = P/T is −N k / y. -/
theorem planck_deriv_pressure_over_temperature (N k ms gs hp x y : ℝ) (hN : 0 < N) (hk : 0 < k) (hms : 0 < ms) (hgs : 0 < gs)
    (hhp : 0 < hp) (hx : 0 < x) (hy : 0 < y) :
    deriv (fun y ↦ N * k * log (gs * k / (y * (hp * √(x / (2 * π * ms * k))) ^ 3))) y = (-N) * k / y := by
  have hder : HasDerivAt (fun y ↦ N * k * log (gs * k / (y * (hp * √(x / (2 * π * ms * k))) ^ 3))) _ y :=
    (((hasDerivAt_const _ (gs * k)).fun_div ((hasDerivAt_id' _).mul_const ((hp * √(x / (2 * π * ms * k))) ^ 3)) (by positivity)).log (by positivity)).const_mul (N * k)
  rw [hder.deriv]
  field_simp
  ring

/-- At fixed temperature and number of atoms, the derivative of the ideal-gas Planck function with respect to pressure is −N k / P. -/
theorem planck_deriv_pressure (N k ms gs hp T P : ℝ) (hN : 0 < N) (hk : 0 < k) (hms : 0 < ms) (hgs : 0 < gs)
    (hhp : 0 < hp) (hT : 0 < T) (hP : 0 < P) :
    deriv (fun P ↦ N * k * log (gs * k / (P / T * (hp * √(1 / T / (2 * π * ms * k))) ^ 3))) P = (-N) * k / P := by
  have hder : HasDerivAt (fun P ↦ N * k * log (gs * k / (P / T * (hp * √(1 / T / (2 * π * ms * k))) ^ 3))) _ P :=
    (((hasDerivAt_const _ (gs * k)).fun_div (((hasDerivAt_id' _).div_const T).mul_const ((hp * √(1 / T / (2 * π * ms * k))) ^ 3)) (by positivity)).log (by positivity)).const_mul (N * k)
  rw [hder.deriv]
  field_simp
  ring

/-- At fixed volume and μ/T, the derivative of the ideal-gas grand Massieu function with respect to x = 1/T is −3 Nz k / (2 x). -/
theorem grand_massieu_deriv_inverse_temperature (V k ms gs hp x z lam Nz : ℝ) (hV : 0 < V) (hk : 0 < k) (hms : 0 < ms) (hgs : 0 < gs)
    (hhp : 0 < hp) (hx : 0 < x) (elam : lam = hp * √(x / (2 * π * ms * k)))
    (eNz : Nz = gs * V * exp (z / k) / lam ^ 3) :
    deriv (fun x ↦ k * gs * V / (hp * √(x / (2 * π * ms * k))) ^ 3 * exp (z / k)) x = (-3) * Nz * k / (2 * x) := by
  subst eNz elam
  have hder : HasDerivAt (fun x ↦ k * gs * V / (hp * √(x / (2 * π * ms * k))) ^ 3 * exp (z / k)) _ x :=
    ((hasDerivAt_const _ (k * gs * V)).fun_div (((((hasDerivAt_id' _).div_const (2 * π * ms * k)).sqrt (by positivity)).const_mul hp).fun_pow 3) (by positivity)).mul_const (exp (z / k))
  rw [hder.deriv]
  grind

/-- At fixed 1/T and μ/T, the derivative of the ideal-gas grand Massieu function with respect to volume is Nz k / V. -/
theorem grand_massieu_deriv_volume (V k ms gs hp x z lam Nz : ℝ) (hV : 0 < V) (hk : 0 < k) (hms : 0 < ms) (hgs : 0 < gs)
    (hhp : 0 < hp) (hx : 0 < x) (elam : lam = hp * √(x / (2 * π * ms * k)))
    (eNz : Nz = gs * V * exp (z / k) / lam ^ 3) :
    deriv (fun V ↦ k * gs * V / (hp * √(x / (2 * π * ms * k))) ^ 3 * exp (z / k)) V = Nz * k / V := by
  subst eNz elam
  have hder : HasDerivAt (fun V ↦ k * gs * V / (hp * √(x / (2 * π * ms * k))) ^ 3 * exp (z / k)) _ V :=
    (((hasDerivAt_id' _).const_mul (k * gs)).div_const ((hp * √(x / (2 * π * ms * k))) ^ 3)).mul_const (exp (z / k))
  rw [hder.deriv]
  field_simp

/-- At fixed 1/T and volume, the derivative of the ideal-gas grand Massieu function with respect to z = μ/T is the number of atoms Nz. -/
theorem grand_massieu_deriv_chemical_potential_over_temperature (V k ms gs hp x z lam Nz : ℝ) (hV : 0 < V) (hk : 0 < k) (hms : 0 < ms) (hgs : 0 < gs)
    (hhp : 0 < hp) (hx : 0 < x) (elam : lam = hp * √(x / (2 * π * ms * k)))
    (eNz : Nz = gs * V * exp (z / k) / lam ^ 3) :
    deriv (fun z ↦ k * gs * V / (hp * √(x / (2 * π * ms * k))) ^ 3 * exp (z / k)) z = Nz := by
  subst eNz elam
  have hder : HasDerivAt (fun z ↦ k * gs * V / (hp * √(x / (2 * π * ms * k))) ^ 3 * exp (z / k)) _ z :=
    ((hasDerivAt_id' _).div_const k).exp.const_mul (k * gs * V / (hp * √(x / (2 * π * ms * k))) ^ 3)
  rw [hder.deriv]
  field_simp

end VolumePressureAndOtherDerivativesOf
